import Mathlib

/-!
# Reflection from a film on a substrate: the ellipsometric ratio and film thickness

Light in vacuum (medium 0) falls obliquely on a flat film (medium 1) on a thick substrate (medium 2). The reflection amplitudes of the upper and lower film faces are p1 and p2 for p light, s1 and s2 for s light. X = exp(2ik₀q₁d) is the round-trip factor of the film, with d its thickness, k₀ the vacuum wavenumber and k₀q₁ the normal wavenumber in the film. ratio is ρ/ρ∞, where ρ = r_p/r_s is the reflection ratio of the whole structure and ρ∞ its value for an infinitely thick film. Csym = p2(1 − p1²)/p1 − s2(1 − s1²)/s1 and Dsym = p2·s2(s1/p1 − p1/s1). For a single interface, g0 and g1 are the matching coefficients of vacuum and film, and ra = (g0 − g1)/(g0 + g1) is the reflection amplitude. All quantities are treated as real, with p1, p2, s1, s2, g0 and g1 positive.
-/

open Real

namespace ReflectionFromAFilmOnA

/-- For positive X, the deviation of ρ/ρ∞ from 1 equals X(Csym + Dsym·X) divided by (1 + p1·p2·X)(1 + s2·X/s1). -/
theorem relative_ratio_sub_one_eq (p1 p2 s1 s2 X Csym Dsym ratio : ℝ) (hp1 : 0 < p1) (hp2 : 0 < p2) (hs1 : 0 < s1)
    (hs2 : 0 < s2) (hX : 0 < X)
    (eCsym : Csym = p2 * (1 - p1 ^ 2) / p1 - s2 * (1 - s1 ^ 2) / s1)
    (eDsym : Dsym = p2 * s2 * (s1 / p1 - p1 / s1))
    (eratio : ratio = (p1 + p2 * X) / (1 + p1 * p2 * X) * (1 + s1 * s2 * X) / (s1 + s2 * X) * s1 / p1) :
    ratio - 1 = X * (Csym + Dsym * X) / ((1 + p1 * p2 * X) * (1 + s2 * X / s1)) := by
  subst eratio eDsym eCsym
  field_simp
  ring

/-- The derivative of ρ/ρ∞ with respect to the round-trip factor X, taken at X = 0, is Csym. -/
theorem deriv_relative_ratio_at_zero (p1 p2 s1 s2 Csym : ℝ) (hp1 : 0 < p1) (hp2 : 0 < p2) (hs1 : 0 < s1) (hs2 : 0 < s2)
    (hne : s1 + s2 * 0 ≠ 0) (hne1 : 1 + p1 * p2 * 0 ≠ 0)
    (eCsym : Csym = p2 * (1 - p1 ^ 2) / p1 - s2 * (1 - s1 ^ 2) / s1) :
    deriv (fun X ↦ (p1 + p2 * X) / (1 + p1 * p2 * X) * (1 + s1 * s2 * X) / (s1 + s2 * X) * s1 / p1) 0 = Csym := by
  subst eCsym
  have hder : HasDerivAt (fun X ↦ (p1 + p2 * X) / (1 + p1 * p2 * X) * (1 + s1 * s2 * X) / (s1 + s2 * X) * s1 / p1) _ 0 :=
    (((((((hasDerivAt_id' _).const_mul p2).const_add p1).fun_div (((hasDerivAt_id' _).const_mul (p1 * p2)).const_add 1) (by positivity)).fun_mul (((hasDerivAt_id' _).const_mul (s1 * s2)).const_add 1)).fun_div (((hasDerivAt_id' _).const_mul s2).const_add s1) (by positivity)).mul_const s1).div_const p1
  rw [hder.deriv]
  field_simp
  ring

/-- Replacing both matching coefficients by their reciprocals reverses the sign of the reflection amplitude of the interface. -/
theorem reflection_amplitude_neg_of_reciprocal_coefficients (g0 g1 ra : ℝ) (hg0 : 0 < g0) (hg1 : 0 < g1) (era : ra = (g0 - g1) / (g0 + g1)) :
    (1 / g0 - 1 / g1) / (1 / g0 + 1 / g1) = -ra := by
  subst era
  field_simp
  ring

/-- For p light and positive X, the logarithm of the film's reflection amplitude relative to that of its upper face has the X-derivative p2(1 − p1²)/p1 divided by (1 + p2·X/p1)(1 + p1·p2·X). -/
theorem deriv_log_relative_p_amplitude (p1 p2 X : ℝ) (hp1 : 0 < p1) (hp2 : 0 < p2) (hX : 0 < X) :
    deriv (fun X ↦ log ((1 + p2 * X / p1) / (1 + p1 * p2 * X))) X = p2 * (1 - p1 ^ 2) / p1 / ((1 + p2 * X / p1) * (1 + p1 * p2 * X)) := by
  have hder : HasDerivAt (fun X ↦ log ((1 + p2 * X / p1) / (1 + p1 * p2 * X))) _ X :=
    (((((hasDerivAt_id' _).const_mul p2).div_const p1).const_add 1).fun_div (((hasDerivAt_id' _).const_mul (p1 * p2)).const_add 1) (by positivity)).log (by positivity)
  rw [hder.deriv]
  field_simp
  ring

end ReflectionFromAFilmOnA
